import Mathlib

/-!
# Current gain and collector reflection in a metal-base transistor

In a metal-base transistor, electrons enter a metal base over the emitter barrier, cross it along the layer normal and meet the collector barrier, an abrupt potential step between parabolic bands. Electrons reflected there are captured by the base; junction leakage and carrier multiplication are left out. The common-base gain w is the collector current divided by the emitter current, and the common-emitter gain is the collector current divided by the base current. The electron's normal velocities are v1 in the base and v2 in the collector, and rho = v2/v1. The emitter and collector barrier heights pE and pC are measured from the base Fermi level, and the base Fermi energy eF from the bottom of the base band. Electrons enter the base exactly at the top of the emitter barrier.
-/

open Real

namespace CurrentGainAndCollectorReflectionIn

/-- The derivative of the common-emitter gain w/(1 − w) with respect to the common-base gain w is 1/(1 − w)². -/
theorem deriv_common_emitter_gain_wrt_common_base_gain (w : ℝ) (hw : 0 < w) (hne : 1 - w ≠ 0) (hne1 : (1 - w) ^ 2 ≠ 0) :
    deriv (fun w ↦ w / (1 - w)) w = 1 / (1 - w) ^ 2 := by
  have hder : HasDerivAt (fun w ↦ w / (1 - w)) _ w :=
    (hasDerivAt_id' _).fun_div ((hasDerivAt_id' _).const_sub 1) hne
  rw [hder.deriv]
  ring

/-- The reflection probability ((v1 − v2)/(v1 + v2))² and the transmission probability 4·v1·v2/(v1 + v2)² at the collector step add up to 1. -/
theorem reflection_add_transmission_eq_one (v1 v2 : ℝ) (hv1 : 0 < v1) (hv2 : 0 < v2) :
    ((v1 - v2) / (v1 + v2)) ^ 2 + 4 * v1 * v2 / (v1 + v2) ^ 2 = 1 := by
  field_simp
  ring

/-- For unequal velocities, the ceiling T/(1 − T) of the common-emitter gain, with the transmission probability T = 4·v1·v2/(v1 + v2)², equals 4·v1·v2/(v1 − v2)². -/
theorem gain_ceiling_eq_velocity_form (v1 v2 : ℝ) (hv1 : 0 < v1) (hv2 : 0 < v2) (hne : 1 - 4 * v1 * v2 / (v1 + v2) ^ 2 ≠ 0)
    (hne1 : (v1 - v2) ^ 2 ≠ 0) :
    4 * v1 * v2 / (v1 + v2) ^ 2 / (1 - 4 * v1 * v2 / (v1 + v2) ^ 2) = 4 * v1 * v2 / (v1 - v2) ^ 2 := by
  field_simp
  ring

/-- The derivative of the gain ceiling 4·rho/(1 − rho)² with respect to the velocity ratio rho is 4·(1 + rho)/(1 − rho)³. -/
theorem deriv_gain_ceiling_wrt_velocity_ratio (rho : ℝ) (hrho : 0 < rho) (hne : (1 - rho) ^ 2 ≠ 0) (hne1 : (1 - rho) ^ 3 ≠ 0) :
    deriv (fun rho ↦ 4 * rho / (1 - rho) ^ 2) rho = 4 * (1 + rho) / (1 - rho) ^ 3 := by
  have hder : HasDerivAt (fun rho ↦ 4 * rho / (1 - rho) ^ 2) _ rho :=
    ((hasDerivAt_id' _).const_mul 4).fun_div (((hasDerivAt_id' _).const_sub 1).fun_pow 2) hne
  rw [hder.deriv]
  grind

/-- The ratio of the electron's kinetic energy in the collector to that in the base is (pE − pC)/(eF + pE). Its derivative with respect to the emitter barrier height pE, at fixed pC and eF, is (eF + pC)/(eF + pE)². -/
theorem deriv_kinetic_energy_ratio_wrt_emitter_barrier (pE pC eF : ℝ) (hpE : 0 < pE) (hpC : 0 < pC) (heF : 0 < eF) :
    deriv (fun pE ↦ (pE - pC) / (eF + pE)) pE = (eF + pC) / (eF + pE) ^ 2 := by
  have hder : HasDerivAt (fun pE ↦ (pE - pC) / (eF + pE)) _ pE :=
    ((hasDerivAt_id' _).sub_const pC).fun_div ((hasDerivAt_id' _).const_add eF) (by positivity)
  rw [hder.deriv]
  ring

end CurrentGainAndCollectorReflectionIn
